import Mathlib

/-!
# Gain of a Parametric Amplifier with a Modulated Josephson Inductance

A single resonant mode has its Josephson inductance modulated by an undepleted pump at twice the resonance frequency. It couples to one port with frequency-independent strength and has no other loss. The signal is small, the pump is below the oscillation threshold, and all rates and detunings are small compared with the resonance frequency.

kk is the energy decay rate κ of the mode, ss the rate s at which the pump couples the mode amplitude to its conjugate, and ww the angular detuning ω of the signal from half the pump frequency. For a signal carried by the real part of the amplitude, the quadrature being amplified, dd is that part's decay rate δ = κ/2 − s, mm is the imaginary part's decay rate m = κ/2 + s, and wq2 is the squared angular detuning at the half-power points of the quadrature gain.
-/

open Real

namespace GainOfAParametricAmplifierWith

/-- The denominator of the phase-preserving power gain, written as the product of (κ/2 − s)² + ω² and (κ/2 + s)² + ω², equals (κ²/4 + s² + ω²)² − κ²s². -/
theorem phase_preserving_gain_denominator_eq_difference_of_squares (kk ss ww : ℝ) (hkk : 0 < kk) (hss : 0 < ss) (hww : 0 < ww) :
    ((kk / 2 - ss) ^ 2 + ww ^ 2) * ((kk / 2 + ss) ^ 2 + ww ^ 2) = (kk ^ 2 / 4 + ss ^ 2 + ww ^ 2) ^ 2 - kk ^ 2 * ss ^ 2 := by
  ring

/-- At the squared detuning m²δ²/(m² − 2δ²), the quadrature power gain (m² + ω²)/(δ² + ω²) equals half its centre value m²/δ². -/
theorem quadrature_power_gain_is_half_centre_value (dd mm wq2 : ℝ) (hdd : 0 < dd) (hmm : 0 < mm) (hne : mm ^ 2 - 2 * dd ^ 2 ≠ 0)
    (hne1 : dd ^ 2 + wq2 ≠ 0) (ewq2 : wq2 = mm ^ 2 * dd ^ 2 / (mm ^ 2 - 2 * dd ^ 2)) :
    (mm ^ 2 + wq2) / (dd ^ 2 + wq2) = mm ^ 2 / (2 * dd ^ 2) := by
  subst ewq2
  grind

end GainOfAParametricAmplifierWith
